import Mathlib

/-!
# Coefficients in the response of the optimum leakage-to-switching power ratio

A logic block dissipates switching power aCfV² and leakage power IV·exp(−VT/s), with activity a, fixed capacitance C, leakage prefactor I, supply voltage V, threshold voltage VT and clock frequency f ∝ (V−VT)^A/V.

In the theorems, Vs is V, ss is s = nkT/q (subthreshold slope factor times thermal voltage), As is the delay exponent A, and us is u = (V−VT)/A; all are positive. Thus VT = V−Au. Write W = V−u and H = V−u/A.

With both voltages chosen to minimize total power at the prescribed frequency, the leakage-to-switching ratio r obeys

(W+s)·dln(V) = s·dln(I/a) + (u−s)·dln(f) + VT·dln(s) − s·dln(r),
(W−s)·dln(r) = W·dln(s) − H·dln(V) + (u/A)·dln(f).

Eliminating dln(V) expresses N·dln(r), where N = W²−s²−Hs, through dln(a/I), dln(f) and dln(s). The theorems are the algebraic identities that simplify the last two coefficients.
-/

open Real

namespace CoefficientsInTheResponseOfThe

/-- The coefficient of dln(f) in N·dln(r), which arises as (u/A)(W + s) − H(u − s), equals V[s − (1 − 1/A)u]. -/
theorem frequency_coefficient_simplified (Vs ss As us : ℝ) (hVs : 0 < Vs) (hss : 0 < ss) (hAs : 0 < As) (hus : 0 < us) :
    us / As * (Vs - us + ss) - (Vs - us / As) * (us - ss) = Vs * (ss - (1 - 1 / As) * us) := by
  ring

/-- The coefficient of dln(s) in N·dln(r), with s = nkT/q, arises as W(W + s) − H·VT and equals Ws + uV(A − 1)²/A. -/
theorem temperature_coefficient_simplified (Vs ss As us : ℝ) (hVs : 0 < Vs) (hss : 0 < ss) (hAs : 0 < As) (hus : 0 < us) :
    (Vs - us) * (Vs - us + ss) - (Vs - us / As) * (Vs - As * us) = (Vs - us) * ss + us * Vs * (As - 1) ^ 2 / As := by
  field_simp
  ring

end CoefficientsInTheResponseOfThe
